# Equal dipolar and spin-rotation rates give the longest T1 for a fast-tumbling rotor obeying the Hubbard relation

Take a molecule with moment of inertia 6 in a liquid at temperature 1, in units where both relaxation couplings equal 1. Let z be the friction that the liquid exerts on its rotation. In the model below, which assumes that the molecule tumbles fast compared with the Larmor frequency, a nuclear spin on it relaxes by two mechanisms: a dipolar one with rate z/6 and a spin-rotation one with rate 6/z. Three frictions show what happens:

z = 3: 1/2 + 2 = 5/2, so T1 = 2/5

z = 6: 1 + 1 = 2, so T1 = 1/2

z = 12: 2 + 1/2 = 5/2, so T1 = 2/5

Friction strengthens one mechanism exactly as much as it weakens the other, so the product of the rates stays at 1. Two positive numbers with a fixed product have the smallest sum when they are equal, and T1, the inverse of that sum, is then longest. In general the temperature varies too, and the point to establish is that the product still does not move.

```lean
import Mathlib

open Set

namespace SpinRotationDipolarRelaxation

noncomputable section
```

## Two correlation times from one friction

Let I be the moment of inertia, z the rotational friction and T the temperature in energy units, so that Boltzmann's constant does not appear. All are real numbers, in Lean as in the formulas. A single I and a single z describe a molecule that rotates alike about every axis.

Apart from random torques that average to zero, the angular velocity ω obeys

I dω/dt = −z ω,

so it decays as exp(−z t/I). The angular-momentum correlation time is therefore

q = I/z.

```lean
/-- Angular-momentum correlation time `I / z` of a rotor with moment of inertia `I` and
rotational friction `z ≠ 0`. -/
def tauJ (I z : ℝ) : ℝ := I / z
```

The orientation changes by rotational diffusion, with diffusion constant T/z by the Einstein relation. A rank-two function of orientation, the kind that enters dipolar coupling, decays at 2·3 = 6 times the diffusion constant. Its correlation time is

s = z/(6T).

```lean
/-- Rank-two reorientation time `z / (6 T)` at friction `z` and temperature `T ≠ 0`,
with `T` in energy units. -/
def tau2 (T z : ℝ) : ℝ := z / (6 * T)
```

These two arguments motivate the definitions `tauJ` and `tau2`. The file starts from the resulting formulas and does not derive them from an equation of motion.

## The two relaxation rates

When the molecule tumbles fast compared with the Larmor frequency, the dipolar rate is proportional to s:

x = a s.

The constant a stands for the squared dipolar coupling between nuclei in the molecule, together with numerical factors.

```lean
/-- Dipolar relaxation rate, with coupling strength `a`, for `T ≠ 0`. -/
def dipolarRate (a T z : ℝ) : ℝ := a * tau2 T z
```

The rotating charges of the molecule also produce a magnetic field at the nucleus, proportional to the angular momentum. The mean square of the angular momentum is proportional to I T, and the field persists for a time q. This gives the spin-rotation rate

y = b T q.

Here b contains the squared spin-rotation coupling and the factor I from the mean square. Both a and b are taken to be independent of temperature.

```lean
/-- Spin-rotation relaxation rate, with coupling strength `b`, for `z ≠ 0`. -/
def spinRotationRate (b I T z : ℝ) : ℝ := b * T * tauJ I z
```

The two mechanisms are assumed to act independently, without cross terms, so their rates add:

R = x + y = a s + b T q.

```lean
/-- Total spin-lattice relaxation rate, for `T ≠ 0` and `z ≠ 0`. -/
def totalRate (a b I T z : ℝ) : ℝ := dipolarRate a T z + spinRotationRate b I T z
```

The spin-lattice relaxation time is the inverse:

T1 = 1/R.

```lean
/-- Spin-lattice relaxation time `T1`, the inverse of the total rate, for `T ≠ 0`, `z ≠ 0`
and a nonzero total rate. -/
def relaxationTime (a b I T z : ℝ) : ℝ := 1 / totalRate a b I T z
```

## A product that neither temperature nor friction can change

Multiplying the correlation times cancels the friction:

6 T s q = 6 T · z/(6T) · I/z = I.

This is the Hubbard relation. It follows here from the two formulas for s and q, and it needs only T and z to be nonzero. Physically those formulas describe reorientation in small steps, with q much shorter than s. The theorems apply to every positive friction, including values so low that this picture fails for a real molecule, and values so high that the molecule no longer tumbles fast compared with the Larmor frequency. At such high friction the real dipolar rate falls again as the friction rises, and the real T1 can exceed the maximum found here. The molecule at the start, used again at the end, has numbers chosen for easy arithmetic and is not in this regime at its balance, where s = q = 1.

```lean
/-- Hubbard relation: at nonzero temperature and friction, the product of the two correlation
times, multiplied by `6 T`, is the moment of inertia. -/
theorem hubbard_relation (I : ℝ) {T z : ℝ} (hT : T ≠ 0) (hz : z ≠ 0) :
    6 * T * (tau2 T z * tauJ I z) = I := by
  unfold tau2 tauJ
  field_simp
```

The product of the rates follows at once:

x y = a s · b T q = a b (T s q) = a b I/6.

The explicit T in the spin-rotation rate is what removes the remaining temperature dependence. In the proof, `linear_combination` multiplies the Hubbard relation by ab/6, which is the same step.

```lean
/-- At nonzero temperature and friction, the product of the dipolar and spin-rotation rates
is `a b I / 6`, whatever the temperature and the friction. -/
theorem rate_product (a b I : ℝ) {T z : ℝ} (hT : T ≠ 0) (hz : z ≠ 0) :
    dipolarRate a T z * spinRotationRate b I T z = a * b * I / 6 := by
  unfold dipolarRate spinRotationRate
  linear_combination a * b / 6 * hubbard_relation I hT hz
```

## The smallest sum at a fixed product

For any nonnegative x and y,

x + y − 2√(xy) = (√x − √y)² ≥ 0.

Equality holds exactly when √x = √y, and squaring turns this into x = y. Conversely, if x = y, both sides of x + y = 2√(xy) are 2x.

The Lean proof splits √(xy) into √x √y and uses the facts `ex` and `ey`, which say that squaring the roots returns x and y. The inequality comes from the nonnegative square given to `nlinarith`. In the equality case, `h0` states that this square vanishes, and the `calc` block passes from equal roots to equal rates.

```lean
/-- The sum of two nonnegative rates is at least twice their geometric mean, with equality
exactly when the rates are equal. -/
theorem two_rates_bound {x y : ℝ} (hx : 0 ≤ x) (hy : 0 ≤ y) :
    2 * Real.sqrt (x * y) ≤ x + y ∧ (x + y = 2 * Real.sqrt (x * y) ↔ x = y) := by
  have ex := Real.sq_sqrt hx
  have ey := Real.sq_sqrt hy
  rw [Real.sqrt_mul hx]
  refine ⟨by nlinarith [sq_nonneg (Real.sqrt x - Real.sqrt y)], fun h => ?_, fun h => ?_⟩
  · -- the excess over the bound is the square of the difference of the roots
    have h0 : (Real.sqrt x - Real.sqrt y) ^ 2 = 0 := by linear_combination ex + ey + h
    have h1 : Real.sqrt x = Real.sqrt y :=
      sub_eq_zero.mp ((pow_eq_zero_iff two_ne_zero).mp h0)
    calc x = Real.sqrt x ^ 2 := ex.symm
      _ = Real.sqrt y ^ 2 := by rw [h1]
      _ = y := ey
  · subst h
    linear_combination -2 * ex
```

Now let a, b, I, T and z all be positive. Both rates are then positive, and inserting xy = abI/6 gives

R ≥ 2√(abI/6),

with equality exactly when a s = b T q. The theorem states the bound and the equality condition as the two halves of a conjunction. Its proof applies the previous lemma to the two rates and rewrites their product.

```lean
/-- For positive parameters the total rate is at least `2 √(a b I / 6)`, with equality exactly
when the dipolar and spin-rotation rates are equal. -/
theorem totalRate_bound {a b I T z : ℝ} (ha : 0 < a) (hb : 0 < b) (hI : 0 < I)
    (hT : 0 < T) (hz : 0 < z) :
    2 * Real.sqrt (a * b * I / 6) ≤ totalRate a b I T z ∧
      (totalRate a b I T z = 2 * Real.sqrt (a * b * I / 6) ↔
        dipolarRate a T z = spinRotationRate b I T z) := by
  have hx : 0 ≤ dipolarRate a T z := by unfold dipolarRate tau2; positivity
  have hy : 0 ≤ spinRotationRate b I T z := by unfold spinRotationRate tauJ; positivity
  have h := two_rates_bound hx hy
  rw [rate_product a b I hT.ne' hz.ne'] at h
  exact h
```

## The friction at which the rates balance

Written out, the balance condition is

a z/(6T) = b T I/z.

Multiplying by 6 T z gives

a z² = 6 b I T²,

and since z is positive,

z = T √(6bI/a).

So every positive temperature has exactly one balancing friction. For the molecule at the start it is z = 1·√36 = 6, as the three trial values suggested.

In the proof, `key` clears the denominators, and `sq_eq_sq₀` takes the square root, using that both sides are nonnegative.

```lean
/-- For positive parameters the two rates are equal exactly at the friction
`z = T √(6 b I / a)`. -/
theorem balance_iff {a b I T z : ℝ} (ha : 0 < a) (hb : 0 < b) (hI : 0 < I)
    (hT : 0 < T) (hz : 0 < z) :
    dipolarRate a T z = spinRotationRate b I T z ↔ z = T * Real.sqrt (6 * b * I / a) := by
  have hs : a * Real.sqrt (6 * b * I / a) ^ 2 = 6 * b * I := by
    rw [Real.sq_sqrt (by positivity)]
    field_simp
  have h6 : 6 * T ≠ 0 := by positivity
  -- clear the denominators in the balance condition
  have key : dipolarRate a T z = spinRotationRate b I T z ↔ a * z ^ 2 = 6 * b * I * T ^ 2 := by
    unfold dipolarRate spinRotationRate tau2 tauJ
    rw [← mul_div_assoc, ← mul_div_assoc, div_eq_div_iff h6 hz.ne']
    constructor <;> intro h <;> linear_combination h
  rw [key]
  constructor
  · intro h
    have h2 : z ^ 2 = (T * Real.sqrt (6 * b * I / a)) ^ 2 :=
      mul_left_cancel₀ ha.ne' (by linear_combination h - T ^ 2 * hs)
    exact (sq_eq_sq₀ hz.le (by positivity)).mp h2
  · intro h
    rw [h]
    linear_combination T ^ 2 * hs
```

## Comparing T1 with its value at balance

Suppose that the rates are equal at temperature T₀ and friction z₀, and call the total rate there R₀. The equality case gives

R₀ = 2√(abI/6).

At any other positive T and z, the same a, b and I give R ≥ R₀. Since R₀ is positive, taking inverses reverses the order:

1/R ≤ 1/R₀.

The two times agree exactly when R = R₀, that is, when the rates at T and z are equal as well. Every balanced state therefore has the same T1, whatever its temperature.

```lean
/-- With all parameters positive, if the two rates are equal at temperature `T₀` and friction
`z₀`, then `T1` at any other temperature and friction is no longer than there, and it is as long
exactly when the two rates are equal again. -/
theorem relaxationTime_le_of_balance {a b I T z T₀ z₀ : ℝ} (ha : 0 < a) (hb : 0 < b)
    (hI : 0 < I) (hT : 0 < T) (hz : 0 < z) (hT₀ : 0 < T₀) (hz₀ : 0 < z₀)
    (hbal : dipolarRate a T₀ z₀ = spinRotationRate b I T₀ z₀) :
    relaxationTime a b I T z ≤ relaxationTime a b I T₀ z₀ ∧
      (relaxationTime a b I T z = relaxationTime a b I T₀ z₀ ↔
        dipolarRate a T z = spinRotationRate b I T z) := by
  obtain ⟨h1, h2⟩ := totalRate_bound ha hb hI hT hz
  have h0 := (totalRate_bound ha hb hI hT₀ hz₀).2.mpr hbal
  have hpos : 0 < totalRate a b I T₀ z₀ := by
    rw [h0]
    positivity
  unfold relaxationTime
  constructor
  · exact one_div_le_one_div_of_le hpos (by rw [h0]; exact h1)
  · rw [← h2, ← h0]
    simp only [one_div, inv_inj]
```

Now fix the temperature and let the friction vary. If the rates are equal at z, the comparison just made shows that no other friction gives a longer T1. For the converse, suppose that z gives the longest T1 among all positive frictions. Then its T1 is at least the one at the balancing friction T√(6bI/a), and by the comparison it is also at most that. The two times are equal, so the rates at z are equal.

In Lean, the left side of the equivalence quantifies over every positive `z'`, and `le_antisymm` joins the two inequalities.

```lean
/-- At fixed temperature and for positive parameters, a friction gives the longest `T1` among
all positive frictions exactly when the dipolar and spin-rotation rates are equal. -/
theorem longest_relaxationTime_iff {a b I T z : ℝ} (ha : 0 < a) (hb : 0 < b) (hI : 0 < I)
    (hT : 0 < T) (hz : 0 < z) :
    (∀ z' : ℝ, 0 < z' → relaxationTime a b I T z' ≤ relaxationTime a b I T z) ↔
      dipolarRate a T z = spinRotationRate b I T z := by
  constructor
  · intro h
    -- compare with the friction at which the rates are known to balance
    have hp : 0 < T * Real.sqrt (6 * b * I / a) := by positivity
    have hbal := (balance_iff ha hb hI hT hp).mpr rfl
    obtain ⟨h1, h2⟩ := relaxationTime_le_of_balance ha hb hI hT hz hT hp hbal
    exact h2.mp (le_antisymm h1 (h _ hp))
  · intro h z' hz'
    exact (relaxationTime_le_of_balance ha hb hI hT hz' hT hz h).1
```

## Reaching the balance by warming the liquid

In an experiment one usually changes the temperature, and the friction follows some law z(T). Such a path need not meet the balance. If dipolar relaxation is the stronger mechanism over the whole range of the liquid, the longest T1 in that range occurs at unequal rates. For a continuous law, a condition on the two ends is enough to guarantee that the path meets the balance.

Let Tc ≤ Th be two positive temperatures, and let z(T) be positive for all T > 0 and continuous from Tc to Th. Consider the difference of the rates along the path,

f(T) = a z(T)/(6T) − b T I/z(T).

It is continuous on the interval because neither denominator vanishes. Assume that the dipolar rate is at least the spin-rotation rate at Tc and at most that rate at Th:

f(Tc) ≥ 0 ≥ f(Th).

By the intermediate value theorem, f(T₀) = 0 for some T₀ in the interval, end points included. The rates are equal there, and the comparison of the previous step makes T1 at T₀ the longest along the whole path.

In the Lean statement the law is a function `z : ℝ → ℝ`, and the end conditions are the hypotheses `hcold` and `hhot`. The proof builds the continuity of f from its two quotients, applies `intermediate_value_Icc'`, which is the version for a function going from high to low, and finishes with `relaxationTime_le_of_balance`.

```lean
/-- Let the couplings, the moment of inertia and the friction `z(T)` be positive, and `z` continuous
on the closed interval between two positive temperatures. If the dipolar rate is at least the
spin-rotation rate at the cold end and at most that rate at the hot end, then the rates are equal at
some temperature in that interval, and `T1` there is the longest over all positive temperatures. -/
theorem exists_longest_relaxationTime {a b I Tc Th : ℝ} {z : ℝ → ℝ} (ha : 0 < a) (hb : 0 < b)
    (hI : 0 < I) (hTc : 0 < Tc) (hle : Tc ≤ Th) (hz : ∀ T, 0 < T → 0 < z T)
    (hcont : ContinuousOn z (Icc Tc Th))
    (hcold : spinRotationRate b I Tc (z Tc) ≤ dipolarRate a Tc (z Tc))
    (hhot : dipolarRate a Th (z Th) ≤ spinRotationRate b I Th (z Th)) :
    ∃ T₀ ∈ Icc Tc Th, dipolarRate a T₀ (z T₀) = spinRotationRate b I T₀ (z T₀) ∧
      ∀ T, 0 < T → relaxationTime a b I T (z T) ≤ relaxationTime a b I T₀ (z T₀) := by
  have hpos : ∀ T ∈ Icc Tc Th, 0 < T := fun T hT => lt_of_lt_of_le hTc hT.1
  have h1 : ContinuousOn (fun T => z T / (6 * T)) (Icc Tc Th) :=
    hcont.div (by fun_prop) (fun T hT => (mul_pos (by norm_num) (hpos T hT)).ne')
  have h2 : ContinuousOn (fun T => I / z T) (Icc Tc Th) :=
    continuousOn_const.div hcont (fun T hT => (hz T (hpos T hT)).ne')
  have hf : ContinuousOn
      (fun T => dipolarRate a T (z T) - spinRotationRate b I T (z T)) (Icc Tc Th) := by
    unfold dipolarRate spinRotationRate tau2 tauJ
    exact (continuousOn_const.mul h1).sub ((continuousOn_const.mul continuousOn_id).mul h2)
  -- the difference of the rates changes sign, so it vanishes somewhere
  obtain ⟨T₀, hT₀, h0⟩ := intermediate_value_Icc' hle hf
    ⟨sub_nonpos.mpr hhot, sub_nonneg.mpr hcold⟩
  have hbal : dipolarRate a T₀ (z T₀) = spinRotationRate b I T₀ (z T₀) := sub_eq_zero.mp h0
  have hp := hpos T₀ hT₀
  exact ⟨T₀, hT₀, hbal, fun T hT =>
    (relaxationTime_le_of_balance ha hb hI hT (hz T hT) hp (hz T₀ hp) hbal).1⟩

end

end SpinRotationDipolarRelaxation
```

```lean
#print axioms SpinRotationDipolarRelaxation.longest_relaxationTime_iff
-- 'SpinRotationDipolarRelaxation.longest_relaxationTime_iff' depends on axioms: [propext, Classical.choice, Quot.sound]
#print axioms SpinRotationDipolarRelaxation.exists_longest_relaxationTime
-- 'SpinRotationDipolarRelaxation.exists_longest_relaxationTime' depends on axioms: [propext, Classical.choice, Quot.sound]
```

The friction need not fall steadily on warming, and the balance temperature need not be unique. If there are several, they share the same longest T1. The maximum extends over all positive temperatures at which the law is defined, not only those between Tc and Th. The end conditions and the law itself are assumptions about the liquid, to be supplied by measurement or by a separate model of the friction.

## The first molecule along a friction law

Keep a = b = 1 and I = 6, and let the friction fall on warming as z(T) = 6/T. The rates become

a s = (6/T)/(6T) = 1/T²,

b T q = T · 6/(6/T) = T².

At T = 1/2 they are 4 and 1/4, so dipolar relaxation is stronger and T1 = 4/17. At T = 2 they are 1/4 and 4, so spin-rotation is stronger and T1 is again 4/17. The crossing lies at T = 1, where both rates are 1 and T1 = 1/2. This agrees with the balance formula, which asks for 6/T = 6T.

The height of such a maximum follows from the bound:

T1 = 1/(2√(abI/6)).

Electronic-structure calculations can supply the molecular geometry and the spin-rotation coupling, and with them a, b and I. For a rigid, isotropic rotor relaxed by these two mechanisms alone, they then fix the longest T1 that this model allows without any knowledge of the friction. The friction decides whether that value is reached, and at which temperature.
